import Mathlib

/-!
# Charge trapping in the oxide of a periodically driven capacitive switch

A capacitive switch is down for a fraction DD of each period Tp, then up. Its oxide's trapped charge per area Q obeys dQ/dt = (qm−Q)/tc while down and −Q/td while up, with saturation charge qm, charging time tc and decay time td. Qdown and Qup are charges at time tt into an interval starting at charge q0. When filling toward qf (time constant t1) is combined with loss (time constant t2), q0 is the instantaneous charge and tnet the net time constant.

The scaled interval lengths are a = aa = DD·Tp/tc and b = bb = (1−DD)·Tp/td. In units of qm, qhi and qlo are the periodic state's peak and trough, pres their fast-cycling limit, and rs the sticking threshold.

The electrodes are parallel. The charge per area qq forms a sheet at height zz above the grounded electrode, in oxide of thickness dd and relative permittivity er.
-/

open Real

namespace ChargeTrappingInTheOxideOf

/-- A filling term (qf − q0)/t1 and a linear loss term −q0/t2 add up to a single first-order relaxation toward qf·tnet/t1, with time constant given by 1/tnet = 1/t1 + 1/t2. -/
theorem filling_and_loss_combine_to_single_relaxation (q0 qf t1 t2 tnet : ℝ) (hq0 : 0 < q0) (hqf : 0 < qf) (ht1 : 0 < t1) (ht2 : 0 < t2)
    (etnet : tnet = 1 / (1 / t1 + 1 / t2)) :
    (qf - q0) / t1 - q0 / t2 = (qf * tnet / t1 - q0) / tnet := by
  subst etnet
  field_simp
  ring

/-- The charge Qdown = qm + (q0 − qm)·exp(−tt/tc) has time derivative (qm − Qdown)/tc, so it satisfies the kinetics of the down state. -/
theorem down_charge_satisfies_charging_equation (tc tt qm q0 Qdown : ℝ) (htc : 0 < tc) (htt : 0 < tt) (hqm : 0 < qm) (hq0 : 0 < q0)
    (eQdown : Qdown = qm + (q0 - qm) * exp ((-tt) / tc)) :
    deriv (fun tt ↦ qm + (q0 - qm) * exp ((-tt) / tc)) tt = (qm - Qdown) / tc := by
  subst eQdown
  have hder : HasDerivAt (fun tt ↦ qm + (q0 - qm) * exp ((-tt) / tc)) _ tt :=
    (((hasDerivAt_id' _).fun_neg.div_const tc).exp.const_mul (q0 - qm)).const_add qm
  rw [hder.deriv]
  ring

/-- The charge Qup = q0·exp(−tt/td) has time derivative −Qup/td, so it satisfies the kinetics of the up state. -/
theorem up_charge_satisfies_decay_equation (td tt q0 Qup : ℝ) (htd : 0 < td) (htt : 0 < tt) (hq0 : 0 < q0)
    (eQup : Qup = q0 * exp ((-tt) / td)) :
    deriv (fun tt ↦ q0 * exp ((-tt) / td)) tt = (-Qup) / td := by
  subst eQup
  have hder : HasDerivAt (fun tt ↦ q0 * exp ((-tt) / td)) _ tt :=
    ((hasDerivAt_id' _).fun_neg.div_const td).exp.const_mul q0
  rw [hder.deriv]
  ring

/-- The peak qhi = (1 − exp(−a))/(1 − exp(−a − b)), multiplied by the decay factor exp(−b) of the up interval, equals the trough qlo = (exp(a) − 1)/(exp(a + b) − 1). -/
theorem peak_decays_to_trough_over_up_interval (a b qhi qlo : ℝ) (ha : 0 < a) (hb : 0 < b) (hne : 1 - exp ((-a) - b) ≠ 0)
    (hne1 : exp (a + b) - 1 ≠ 0) (eqhi : qhi = (1 - exp (-a)) / (1 - exp ((-a) - b)))
    (eqlo : qlo = (exp a - 1) / (exp (a + b) - 1)) :
    qhi * exp (-b) = qlo := by
  subst eqlo eqhi
  simp only [Real.exp_add, Real.exp_sub, Real.exp_neg]
  field_simp

/-- The share aa/(aa + bb) of the down interval in the scaled cycle length equals pres = DD·td/(DD·td + (1 − DD)·tc), which does not contain the period. -/
theorem scaled_down_share_independent_of_period (tc td Tp DD aa bb pres : ℝ) (htc : 0 < tc) (htd : 0 < td) (hTp : 0 < Tp) (hDD : 0 < DD)
    (hne : DD * td + (1 - DD) * tc ≠ 0) (hne1 : aa + bb ≠ 0) (eaa : aa = DD * Tp / tc)
    (ebb : bb = (1 - DD) * Tp / td) (epres : pres = DD * td / (DD * td + (1 - DD) * tc)) :
    aa / (aa + bb) = pres := by
  subst epres ebb eaa
  field_simp

/-- At the charge fraction pres, the charging rate weighted by the fraction of time spent down equals the decay rate weighted by the fraction spent up. -/
theorem fast_cycling_charge_balances_gain_and_loss (tc td DD pres : ℝ) (htc : 0 < tc) (htd : 0 < td) (hDD : 0 < DD)
    (hne : DD * td + (1 - DD) * tc ≠ 0) (epres : pres = DD * td / (DD * td + (1 - DD) * tc)) :
    DD * (1 - pres) / tc = (1 - DD) * pres / td := by
  subst epres
  field_simp
  ring

/-- The expression 2/a + 2/b, the numerator of the ripple factor (2/a + 2/b)/(coth(a/2) + coth(b/2)), equals (a + b)/6 when multiplied by a·b/12. -/
theorem ripple_factor_numerator_times_ab_over_twelve (a b : ℝ) (ha : 0 < a) (hb : 0 < b) :
    (2 / a + 2 / b) * a * b / 12 = (a + b) / 6 := by
  field_simp
  ring

/-- The fast-cycling charge fraction pres minus the duty cycle DD equals DD·(1 − DD)·(td − tc)/(DD·td + (1 − DD)·tc). -/
theorem fast_cycling_charge_fraction_minus_duty_cycle (tc td DD pres : ℝ) (htc : 0 < tc) (htd : 0 < td) (hDD : 0 < DD)
    (hne : DD * td + (1 - DD) * tc ≠ 0) (epres : pres = DD * td / (DD * td + (1 - DD) * tc)) :
    pres - DD = DD * (1 - DD) * (td - tc) / (DD * td + (1 - DD) * tc) := by
  subst epres
  field_simp
  ring

/-- At voltage V = 0 and vacuum gap g = 0, the expression (qq·zz/er − ε₀V)/(g + dd/er) for ε₀ times the gap field reduces to qq·zz/dd, which does not contain the oxide's permittivity. -/
theorem gap_field_at_release_independent_of_oxide_permittivity (er zz dd qq : ℝ) (her : 0 < er) (hzz : 0 < zz) (hdd : 0 < dd) (hqq : 0 < qq)
    (hne : 0 + dd / er ≠ 0) :
    (qq * zz / er - 0) / (0 + dd / er) = qq * zz / dd := by
  field_simp
  ring

/-- The ratio pres/(1 − pres) of the filled to the empty fraction under fast cycling equals the ratio DD/(1 − DD) of down time to up time, multiplied by td/tc. -/
theorem filled_to_empty_ratio_from_duty_cycle (tc td DD pres : ℝ) (htc : 0 < tc) (htd : 0 < td) (hDD : 0 < DD)
    (hne : DD * td + (1 - DD) * tc ≠ 0) (hne1 : 1 - pres ≠ 0) (hne2 : 1 - DD ≠ 0)
    (epres : pres = DD * td / (DD * td + (1 - DD) * tc)) :
    pres / (1 - pres) = DD / (1 - DD) * td / tc := by
  subst epres
  field_simp
  ring

/-- At the duty cycle DD = rs·tc/(rs·tc + (1 − rs)·td), the fast-cycling charge fraction DD·td/(DD·td + (1 − DD)·tc) equals the sticking threshold rs. -/
theorem critical_duty_cycle_gives_sticking_threshold (tc td rs : ℝ) (htc : 0 < tc) (htd : 0 < td) (hrs : 0 < rs)
    (hne : rs * tc / (rs * tc + (1 - rs) * td) * td + (1 - rs * tc / (rs * tc + (1 - rs) * td)) * tc ≠ 0)
    (hne1 : rs * tc + (1 - rs) * td ≠ 0) :
    rs * tc / (rs * tc + (1 - rs) * td) * td / (rs * tc / (rs * tc + (1 - rs) * td) * td + (1 - rs * tc / (rs * tc + (1 - rs) * td)) * tc) = rs := by
  grind

end ChargeTrappingInTheOxideOf
